import Mathlib

/-!
# Tungsten hexafluoride supply in a cylindrical contact hole

Tungsten grows from WF₆ and H₂ in a cylindrical hole of diameter d and depth L, open at the mouth. WF₆ diffuses down the hole with diffusivity D, the same at all depths, and its molar concentration at the mouth is fixed at c0. Wall and floor consume J moles of WF₆ per unit area and time. The steady concentration at depth z below the mouth is then c(z) = c0 − (J/D)·[z + (4/d)·(L·z − z²/2)]. The critical depth, at which the concentration at the floor just falls to zero, is (d/4)·(√(1 + 8·D·c0/(J·d)) − 1). If the molecules collide only with the wall, which scatters them diffusely, the long-tube Knudsen diffusivity D = d·v/3 is used, where v is the mean thermal speed of the WF₆ molecules.
-/

open Real

namespace TungstenHexafluorideSupplyInACylindrical

/-- At the floor of the hole, z = L, the steady WF₆ concentration profile takes the value c0 − (J·L/D)·(1 + 2·L/d). -/
theorem floor_concentration_from_profile (d L J D c0 : ℝ) (hd : 0 < d) (hL : 0 < L) (hJ : 0 < J) (hD : 0 < D) (hc0 : 0 < c0) :
    c0 - J / D * (L + 4 / d * (L * L - L ^ 2 / 2)) = c0 - J * L / D * (1 + 2 * L / d) := by
  ring

/-- With the Knudsen diffusivity d·v/3, the critical depth divided by the diameter equals (√(1 + 8·v·c0/(3·J)) − 1)/4, an expression without d. -/
theorem critical_aspect_ratio_with_knudsen_diffusivity (d J c0 v : ℝ) (hd : 0 < d) (hJ : 0 < J) (hc0 : 0 < c0) (hv : 0 < v) :
    d / 4 * (√(1 + 8 * (d * v / 3) * c0 / (J * d)) - 1) / d = (√(1 + 8 * v * c0 / (3 * J)) - 1) / 4 := by
  field_simp

end TungstenHexafluorideSupplyInACylindrical
